import Mathlib

/-!
# Finite walls in a metal film: first-order changes of the subband energies and Fermi-level cusps

Free electrons of mass m fill a film of thickness L at zero temperature and fixed volume density. The walls are steps of height V₀, with k₀ = √(2mV₀)/ħ. The variable w is the length 1/k₀, so w = 0 means hard walls. To first order in w, the film acts as a hard-wall well of width W = L + 2w, with subband energies ħ²π²n²/(2mW²), n = 1, 2, …. The Fermi energy has a cusp at each thickness where a new subband begins to fill. In this approximation the cusp condition is L(L + 2w)² = L₀³, where L₀ is the cusp thickness for hard walls. The variable z is a positive thickness: L in the first theorem, L₀ in the second. Both derivatives are taken with respect to w at w = 0, with z fixed.
-/

open Real

namespace FiniteWallsInAMetalFilm

/-- At fixed film thickness z > 0, the factor 1/W² = 1/(z + 2w)² in the subband energies has derivative −4/z³ with respect to w at w = 0. -/
theorem inverse_square_effective_width_deriv_at_hard_wall (z : ℝ) (hz : 0 < z) (hne : (z + 2 * 0) ^ 2 ≠ 0) :
    deriv (fun w ↦ 1 / (z + 2 * w) ^ 2) 0 = (-4) / z ^ 3 := by
  have hder : HasDerivAt (fun w ↦ 1 / (z + 2 * w) ^ 2) _ 0 :=
    (hasDerivAt_const _ 1).fun_div ((((hasDerivAt_id' _).const_mul 2).const_add z).fun_pow 2) (by positivity)
  rw [hder.deriv]
  field_simp
  ring

/-- For the thickness L = z − 4w/3, shifted from the hard-wall cusp thickness z > 0, the left side L(L + 2w)² of the cusp condition has zero derivative with respect to w at w = 0. -/
theorem shifted_thickness_preserves_cusp_condition_to_first_order (z : ℝ) (hz : 0 < z) :
    deriv (fun w ↦ (z - 4 * w / 3) * (z - 4 * w / 3 + 2 * w) ^ 2) 0 = 0 := by
  have hder : HasDerivAt (fun w ↦ (z - 4 * w / 3) * (z - 4 * w / 3 + 2 * w) ^ 2) _ 0 :=
    ((((hasDerivAt_id' _).const_mul 4).div_const 3).const_sub z).fun_mul ((((((hasDerivAt_id' _).const_mul 4).div_const 3).const_sub z).fun_add ((hasDerivAt_id' _).const_mul 2)).fun_pow 2)
  rw [hder.deriv]
  ring

end FiniteWallsInAMetalFilm
